import Mathlib

/-!
# Stereographic image of a cone of directions and its solid angle

A sphere of radius Rs is projected from (0, 0, −Rs) onto the plane z = 0. A unit direction n other than (0, 0, −1) has the image (x, y) = Rs·(n_x, n_y)/(1+n_z), with inverse n = (2·Rs·x, 2·Rs·y, Rs²−x²−y²)/(Rs²+x²+y²). The cone of half-angle p about the pole a = (sin t, 0, cos t), at polar angle t, is given by n·a ≥ cos p. For t+p < π its image is a disc centred at (cc, 0).

An area element represents the solid angle 4·Rs²·dx·dy/(Rs²+x²+y²)². With u the squared distance from the disc's centre and ψ the angle about that centre, Rs²+x²+y² = A+B·cos ψ, where A = u+Rs²+cc² and B = 2·cc·√u. Integration over ψ, taken as given, leaves the solid angle 4π·Rs²·A/(A²−B²)^(3/2) per unit u. Q abbreviates (u+Rs²−cc²)²+4·Rs²·cc².
-/

open Real

namespace StereographicImageOfAConeOf

/-- The vector (2·Rs·x, 2·Rs·y, Rs² − x² − y²) has squared length (Rs² + x² + y²)², so the direction assigned to a point (x, y) of the plane is a unit vector. -/
theorem inverse_projection_has_unit_length (Rs x y : ℝ) (hRs : 0 < Rs) :
    (2 * Rs * x) ^ 2 + (2 * Rs * y) ^ 2 + (Rs ^ 2 - x ^ 2 - y ^ 2) ^ 2 = (Rs ^ 2 + x ^ 2 + y ^ 2) ^ 2 := by
  ring

/-- Projecting the direction assigned to the point (x, y) gives back the coordinate x: Rs·n_x/(1 + n_z) = x. -/
theorem projection_of_inverse_recovers_x (Rs x y : ℝ) (hRs : 0 < Rs)
    (hne : 1 + (Rs ^ 2 - x ^ 2 - y ^ 2) / (Rs ^ 2 + x ^ 2 + y ^ 2) ≠ 0)
    (hne1 : Rs ^ 2 + x ^ 2 + y ^ 2 ≠ 0) :
    Rs * (2 * Rs * x / (Rs ^ 2 + x ^ 2 + y ^ 2)) / (1 + (Rs ^ 2 - x ^ 2 - y ^ 2) / (Rs ^ 2 + x ^ 2 + y ^ 2)) = x := by
  field_simp
  ring

/-- The expression (Rs² + x² + y²)·(cos p − n·a) of the cone condition, written out in the plane coordinates, equals (cos t + cos p)·(x² + y²) − 2·Rs·x·sin t + Rs²·(cos p − cos t). -/
theorem cone_condition_as_quadratic_in_plane (Rs x y t p : ℝ) (hRs : 0 < Rs) (ht : 0 < t) (hp : 0 < p) :
    (Rs ^ 2 + x ^ 2 + y ^ 2) * cos p - 2 * Rs * x * sin t - (Rs ^ 2 - x ^ 2 - y ^ 2) * cos t = (cos t + cos p) * (x ^ 2 + y ^ 2) - 2 * Rs * x * sin t + Rs ^ 2 * (cos p - cos t) := by
  ring

/-- The radicand A² − B² = (u + Rs² + cc²)² − 4·cc²·u of the solid-angle integrand equals Q = (u + Rs² − cc²)² + 4·Rs²·cc². -/
theorem solid_angle_radicand_completed_square (Rs u cc : ℝ) (hRs : 0 < Rs) (hu : 0 < u) (hcc : 0 < cc) :
    (u + Rs ^ 2 + cc ^ 2) ^ 2 - 4 * cc ^ 2 * u = (u + Rs ^ 2 - cc ^ 2) ^ 2 + 4 * Rs ^ 2 * cc ^ 2 := by
  ring

/-- The expression Q − (u − Rs² − cc²)·(u + Rs² − cc²), the numerator that arises in differentiating (u − Rs² − cc²)/√Q with respect to u, equals 2·Rs²·(u + Rs² + cc²). -/
theorem solid_angle_antiderivative_numerator_identity (Rs u cc : ℝ) (hRs : 0 < Rs) (hu : 0 < u) (hcc : 0 < cc) :
    (u + Rs ^ 2 - cc ^ 2) ^ 2 + 4 * Rs ^ 2 * cc ^ 2 - (u - Rs ^ 2 - cc ^ 2) * (u + Rs ^ 2 - cc ^ 2) = 2 * Rs ^ 2 * (u + Rs ^ 2 + cc ^ 2) := by
  ring

/-- For positive Rs, cc and u, the derivative of 2π·(u − Rs² − cc²)/√Q with respect to u is the solid-angle integrand 4π·Rs²·(u + Rs² + cc²)/(√Q)³. -/
theorem solid_angle_integrand_antiderivative (Rs u cc : ℝ) (hRs : 0 < Rs) (hu : 0 < u) (hcc : 0 < cc)
    (hne : √((u + Rs ^ 2 - cc ^ 2) ^ 2 + 4 * Rs ^ 2 * cc ^ 2) ≠ 0)
    (hne1 : (√((u + Rs ^ 2 - cc ^ 2) ^ 2 + 4 * Rs ^ 2 * cc ^ 2)) ^ 3 ≠ 0) :
    deriv (fun u ↦ 2 * π * (u - Rs ^ 2 - cc ^ 2) / √((u + Rs ^ 2 - cc ^ 2) ^ 2 + 4 * Rs ^ 2 * cc ^ 2)) u = 4 * π * Rs ^ 2 * (u + Rs ^ 2 + cc ^ 2) / (√((u + Rs ^ 2 - cc ^ 2) ^ 2 + 4 * Rs ^ 2 * cc ^ 2)) ^ 3 := by
  have hder : HasDerivAt (fun u ↦ 2 * π * (u - Rs ^ 2 - cc ^ 2) / √((u + Rs ^ 2 - cc ^ 2) ^ 2 + 4 * Rs ^ 2 * cc ^ 2)) _ u :=
    ((((hasDerivAt_id' _).sub_const (Rs ^ 2)).sub_const (cc ^ 2)).const_mul (2 * π)).fun_div ((((((hasDerivAt_id' _).add_const (Rs ^ 2)).sub_const (cc ^ 2)).fun_pow 2).add_const (4 * Rs ^ 2 * cc ^ 2)).sqrt (by positivity)) hne
  rw [hder.deriv]
  field_simp
  rw [Real.sq_sqrt (by positivity)]
  ring

end StereographicImageOfAConeOf
